import Mathlib

/-!
# Laminar flame thickness: energy balance and the burned-gas form

A flat laminar flame burns in a premixed gas with constant thermal conductivity lam (λ) and specific heat cp. The unburned gas has density rho (ρ), and DT = T_f − T₀ is the flame temperature minus the unburned temperature. q is the mean heat release rate per unit volume in the flame layer. s is the expansion ratio σ = ρ/ρ_b, so rho / s is the burned density ρ_b. All these quantities are positive.

SL is the laminar burning velocity, the speed of the unburned gas relative to the flame. By mass conservation, the burned gas leaves a flame at rest with speed U_b = s·SL. dl is the flame thickness δ.

Both theorems take as premises the burning velocity SL = √(lam·q/DT)/(rho·cp) and the thickness dl = lam/(rho·cp·SL), which is the thermal diffusivity of the unburned gas divided by SL.
-/

open Real

namespace LaminarFlameThicknessEnergyBalanceAnd

/-- The given burning velocity and flame thickness satisfy the energy balance of the flame layer: the heat release rate per unit area, q·dl, equals the enthalpy flux rho·cp·SL·DT needed to heat the unburned gas. -/
theorem burning_velocity_and_thickness_satisfy_energy_balance (lam cp rho DT q SL dl : ℝ) (hlam : 0 < lam) (hcp : 0 < cp) (hrho : 0 < rho)
    (hDT : 0 < DT) (hq : 0 < q) (eSL : SL = √(lam * q / DT) / (rho * cp))
    (edl : dl = lam / (rho * cp * SL)) :
    q * dl = rho * cp * SL * DT := by
  subst edl eSL
  grind

/-- Pairing the burned density ρ_b = rho/s with the burned-gas speed U_b = s·SL gives the same flame thickness as the unburned quantities: lam/(ρ_b·cp·U_b) = dl. -/
theorem burned_density_with_burned_speed_gives_same_thickness (lam cp rho DT q s SL dl : ℝ) (hlam : 0 < lam) (hcp : 0 < cp) (hrho : 0 < rho)
    (hDT : 0 < DT) (hq : 0 < q) (hs : 0 < s) (eSL : SL = √(lam * q / DT) / (rho * cp))
    (edl : dl = lam / (rho * cp * SL)) :
    lam / (rho / s * cp * (s * SL)) = dl := by
  subst edl eSL
  field_simp

end LaminarFlameThicknessEnergyBalanceAnd
